import Mathlib

/-!
# Hirshfeld partition of an electron density and its information loss: pointwise identities

An electron density is divided among atoms, each with a fixed positive reference density, its proatom. The information loss is the integral of Σ rᵢ ln(rᵢ/vᵢ). All densities below are values at one point.

For three atoms, r1, r2, r3 are the atomic densities and rs their sum; v1, v2, v3 are the proatom densities and vs their sum, the promolecule. The density to be divided is rr, and lam is the Lagrange multiplier for r1+r2+r3 = rr. The shares are pᵢ = rᵢ/rs, the weights wᵢ = vᵢ/vs, and the Hirshfeld atoms rr·vᵢ/vs. Dsum is Σ pᵢ ln(pᵢ/wᵢ). The auxiliary function is φ(s) = s ln s − s + 1.

In the two-atom model, the promolecule is v1+v2 and the density is assumed to be (1+t)v1 + (1−t)v2, with coefficient t > 0. The deformation density, density minus promolecule, is t(v1−v2).
-/

open Real

namespace HirshfeldPartitionOfAnElectronDensity

/-- For s > 0, the derivative of φ(s) = s ln s − s + 1 is ln s. -/
theorem deriv_phi_eq_log (s : ℝ) (hs : 0 < s) :
    deriv (fun s ↦ s * log s - s + 1) s = log s := by
  have hder : HasDerivAt (fun s ↦ s * log s - s + 1) _ s :=
    (((hasDerivAt_id' _).fun_mul ((hasDerivAt_id' _).log (by positivity))).fun_sub (hasDerivAt_id' _)).add_const 1
  rw [hder.deriv]
  field_simp
  ring

/-- For a positive atomic density r1 and proatom density v1, the expression r1 ln(r1/v1) − r1 + v1 equals v1 φ(r1/v1). -/
theorem shifted_loss_term_eq_proatom_mul_phi (r1 v1 : ℝ) (hr1 : 0 < r1) (hv1 : 0 < v1) :
    r1 * log (r1 / v1) - r1 + v1 = v1 * (r1 / v1 * log (r1 / v1) - r1 / v1 + 1) := by
  field_simp

/-- For three atoms with positive densities, the partial derivative with respect to r1 of the Lagrange function Σ rᵢ ln(rᵢ/vᵢ) + lam (r1 + r2 + r3 − rr) is ln(r1/v1) + 1 + lam. -/
theorem deriv_lagrange_function_first_atom (lam r1 r2 r3 v1 v2 v3 rr : ℝ) (hr1 : 0 < r1) (hr2 : 0 < r2) (hr3 : 0 < r3)
    (hv1 : 0 < v1) (hv2 : 0 < v2) (hv3 : 0 < v3) (hrr : 0 < rr) :
    deriv (fun r1 ↦ r1 * log (r1 / v1) + r2 * log (r2 / v2) + r3 * log (r3 / v3) + lam * (r1 + r2 + r3 - rr)) r1 = log (r1 / v1) + 1 + lam := by
  have hder : HasDerivAt (fun r1 ↦ r1 * log (r1 / v1) + r2 * log (r2 / v2) + r3 * log (r3 / v3) + lam * (r1 + r2 + r3 - rr)) _ r1 :=
    ((((hasDerivAt_id' _).fun_mul (((hasDerivAt_id' _).div_const v1).log (by positivity))).add_const (r2 * log (r2 / v2))).add_const (r3 * log (r3 / v3))).fun_add (((((hasDerivAt_id' _).add_const r2).add_const r3).sub_const rr).const_mul lam)
  rw [hder.deriv]
  field_simp

/-- The partial derivative of the information-loss integrand with respect to r1, taken at the Hirshfeld value r1 = rr·v1/vs, is 1 + ln(rr/vs). -/
theorem deriv_loss_integrand_at_first_hirshfeld_atom (r2 r3 v1 v2 v3 rr vs : ℝ) (hr2 : 0 < r2) (hr3 : 0 < r3) (hv1 : 0 < v1) (hv2 : 0 < v2)
    (hv3 : 0 < v3) (hrr : 0 < rr) (evs : vs = v1 + v2 + v3) :
    deriv (fun r1 ↦ r1 * log (r1 / v1) + r2 * log (r2 / v2) + r3 * log (r3 / v3)) (rr * v1 / vs) = 1 + log (rr / vs) := by
  subst evs
  have hder : HasDerivAt (fun r1 ↦ r1 * log (r1 / v1) + r2 * log (r2 / v2) + r3 * log (r3 / v3)) _ (rr * v1 / (v1 + v2 + v3)) :=
    (((hasDerivAt_id' _).fun_mul (((hasDerivAt_id' _).div_const v1).log (by positivity))).add_const (r2 * log (r2 / v2))).add_const (r3 * log (r3 / v3))
  rw [hder.deriv]
  field_simp
  ring

/-- The partial derivative of the information-loss integrand with respect to r3, taken at the Hirshfeld value r3 = rr·v3/vs, is 1 + ln(rr/vs). -/
theorem deriv_loss_integrand_at_third_hirshfeld_atom (r1 r2 v1 v2 v3 rr vs : ℝ) (hr1 : 0 < r1) (hr2 : 0 < r2) (hv1 : 0 < v1) (hv2 : 0 < v2)
    (hv3 : 0 < v3) (hrr : 0 < rr) (evs : vs = v1 + v2 + v3) :
    deriv (fun r3 ↦ r1 * log (r1 / v1) + r2 * log (r2 / v2) + r3 * log (r3 / v3)) (rr * v3 / vs) = 1 + log (rr / vs) := by
  subst evs
  have hder : HasDerivAt (fun r3 ↦ r1 * log (r1 / v1) + r2 * log (r2 / v2) + r3 * log (r3 / v3)) _ (rr * v3 / (v1 + v2 + v3)) :=
    ((hasDerivAt_id' _).fun_mul (((hasDerivAt_id' _).div_const v3).log (by positivity))).const_add (r1 * log (r1 / v1) + r2 * log (r2 / v2))
  rw [hder.deriv]
  field_simp
  ring

/-- For three atoms with positive densities, Dsum = Σ pᵢ ln(pᵢ/wᵢ) equals Σ wᵢ φ(pᵢ/wᵢ), where pᵢ/wᵢ = rᵢ·vs/(rs·vᵢ). -/
theorem share_divergence_eq_weighted_sum_of_phi (r1 r2 r3 v1 v2 v3 rs vs Dsum : ℝ) (hr1 : 0 < r1) (hr2 : 0 < r2) (hr3 : 0 < r3)
    (hv1 : 0 < v1) (hv2 : 0 < v2) (hv3 : 0 < v3) (ers : rs = r1 + r2 + r3)
    (evs : vs = v1 + v2 + v3)
    (eDsum : Dsum = r1 / rs * log (r1 / rs / (v1 / vs)) + r2 / rs * log (r2 / rs / (v2 / vs)) + r3 / rs * log (r3 / rs / (v3 / vs))) :
    Dsum = v1 / vs * (r1 * vs / (rs * v1) * log (r1 * vs / (rs * v1)) - r1 * vs / (rs * v1) + 1) + v2 / vs * (r2 * vs / (rs * v2) * log (r2 * vs / (rs * v2)) - r2 * vs / (rs * v2) + 1) + v3 / vs * (r3 * vs / (rs * v3) * log (r3 * vs / (rs * v3)) - r3 * vs / (rs * v3) + 1) := by
  subst eDsum evs ers
  field_simp
  ring

/-- At a point of positive density, the information-loss terms of the three Hirshfeld atoms add up to rr ln(rr/vs), the loss integrand of the undivided density relative to the promolecule. -/
theorem hirshfeld_loss_integrand_eq_undivided_loss_integrand (v1 v2 v3 rr vs : ℝ) (hv1 : 0 < v1) (hv2 : 0 < v2) (hv3 : 0 < v3) (hrr : 0 < rr)
    (evs : vs = v1 + v2 + v3) :
    rr * v1 / vs * log (rr * v1 / vs / v1) + rr * v2 / vs * log (rr * v2 / vs / v2) + rr * v3 / vs * log (rr * v3 / vs / v3) = rr * log (rr / vs) := by
  subst evs
  field_simp

/-- In the two-atom model, the ratio of the density to the promolecule is 1 + t(2w₁ − 1), where w₁ = v1/(v1 + v2) is the Hirshfeld weight of the first atom. -/
theorem two_atom_density_ratio_in_terms_of_weight (t v1 v2 : ℝ) (ht : 0 < t) (hv1 : 0 < v1) (hv2 : 0 < v2) :
    ((1 + t) * v1 + (1 - t) * v2) / (v1 + v2) = 1 + t * (2 * v1 / (v1 + v2) - 1) := by
  field_simp
  ring

/-- In the two-atom model, the first atom's weight v1/(v1 + v2) times the deformation density t(v1 − v2) equals t times the difference between its proatom density v1 and the overlap term 2·v1·v2/(v1 + v2). -/
theorem two_atom_weighted_deformation_density (t v1 v2 : ℝ) (ht : 0 < t) (hv1 : 0 < v1) (hv2 : 0 < v2) :
    v1 / (v1 + v2) * t * (v1 - v2) = t * (v1 - 2 * v1 * v2 / (v1 + v2)) := by
  field_simp
  ring

/-- For two proatoms, the overlap term 2·v1·v2/(v1 + v2) equals half the promolecule minus (v1 − v2)²/(2(v1 + v2)). -/
theorem overlap_term_eq_half_promolecule_sub_square_term (v1 v2 : ℝ) (hv1 : 0 < v1) (hv2 : 0 < v2) :
    2 * v1 * v2 / (v1 + v2) = (v1 + v2) / 2 - (v1 - v2) ^ 2 / (2 * (v1 + v2)) := by
  field_simp
  ring

end HirshfeldPartitionOfAnElectronDensity
